import Mathlib

/-!
# Lowering the steady gas concentration near a leak by doubling an air flow

Gas leaks at the constant rate gs (mol/s) into a small pocket of air, the near zone. Air passes from there to the rest of the room, the far zone, at the exchange flow bs (m³/s), and the same flow returns. Clean air enters the far zone at the flow qs (m³/s), and the exhaust draws the same flow from it. All three quantities are positive. Each zone is uniformly mixed, both at the same constant temperature and pressure. The gas is neither adsorbed nor consumed, and its own volume flow is neglected.

The steady balances of the two zones give the near-zone concentration cns = gs/qs + gs/bs (mol/m³), which the theorems take as a hypothesis. The mixing factor m = 1 + qs/bs is the ratio of cns to gs/qs, the steady concentration of a single fully mixed room.
-/

open Real

namespace LoweringTheSteadyGasConcentrationNear

/-- Doubling the exhaust flow qs at fixed leak rate and exchange flow lowers the steady near-zone concentration by the fraction 1/(2m) of its original value cns, where m = 1 + qs/bs is the original mixing factor. -/
theorem relative_near_zone_reduction_from_doubling_exhaust_flow (gs qs bs cns : ℝ) (hgs : 0 < gs) (hqs : 0 < qs) (hbs : 0 < bs)
    (ecns : cns = gs / qs + gs / bs) :
    1 - (gs / (2 * qs) + gs / bs) / cns = 1 / (2 * (1 + qs / bs)) := by
  subst ecns
  field_simp
  ring

/-- Doubling the exchange flow bs at fixed leak rate and exhaust flow lowers the steady near-zone concentration by the fraction (qs/bs)/(2m) of its original value cns, where m = 1 + qs/bs is the original mixing factor. -/
theorem relative_near_zone_reduction_from_doubling_exchange_flow (gs qs bs cns : ℝ) (hgs : 0 < gs) (hqs : 0 < qs) (hbs : 0 < bs)
    (ecns : cns = gs / qs + gs / bs) :
    1 - (gs / qs + gs / (2 * bs)) / cns = qs / bs / (2 * (1 + qs / bs)) := by
  subst ecns
  field_simp
  ring

end LoweringTheSteadyGasConcentrationNear
